import Mathlib

/-!
# Surface-screened C₆ coefficient and the reference plane of the adsorbate–substrate dispersion energy

An adsorbate, an isotropic point dipole at height Z above a substrate's outermost nuclei, is attracted by dispersion forces (Gaussian units). As a continuum with dielectric function ee at imaginary frequency iu and boundary at height Zr, the substrate gives the energy −C₃/(Z − Zr)³, with C₃ = (ħ/4π)∫αₐβ du, adsorbate polarisability αₐ and image factor β = (ee − 1)/(ee + 1). As independent sites of number density ns and effective polarisability αₛ, in planes dd apart, it gives pair energies −C₆/R⁶ at distance R, with C₆ = (3ħ/π)∫αₐαₛ du. The descriptions match when C₃ = π·ns·C₆/6; the laterally averaged pair sum is then −3·C₃·dd·Σⱼ(Z + j·dd)⁻⁴, over j ≥ 0. Further, ab is the unscreened site polarisability defined by the Clausius–Mossotti relation, wq is the Drude plasma frequency, s = Z − dd/2, and x = 1/s.
-/

open Real

namespace SurfaceScreenedCCoefficientAndThe

/-- The image factor β = (ee − 1)/(ee + 1) satisfies 1 + β = ee·(1 − β), the condition from continuity of the potential and of the normal displacement at the dielectric surface. -/
theorem image_factor_satisfies_boundary_condition (ee : ℝ) (hee : 0 < ee) :
    1 + (ee - 1) / (ee + 1) = ee * (1 - (ee - 1) / (ee + 1)) := by
  field_simp
  ring

/-- With the site polarisability αₛ = β/(2π·ns), the quantity (π·ns/6)·(3/π)·αₛ equals β/(4π). These are the integrands of π·ns·C₆/6 and of C₃, without their common factor ħαₐ. -/
theorem screened_polarisability_matches_c3_integrand (ee ns : ℝ) (hee : 0 < ee) (hns : 0 < ns) :
    π * ns / 6 * (3 / π) * (ee - 1) / (2 * π * ns * (ee + 1)) = (ee - 1) / (4 * π * (ee + 1)) := by
  field_simp
  ring

/-- For the Clausius–Mossotti dielectric function ee = (1 + 2y)/(1 − y), with y = 4π·ns·ab/3, the screened polarisability β/(2π·ns) equals ab/(1 + 2π·ns·ab/3), provided the denominators are nonzero. -/
theorem screened_polarisability_in_terms_of_unscreened (ab ns : ℝ) (hab : 0 < ab) (hns : 0 < ns)
    (hne : 2 * π * ns * ((1 + 8 * π * ns * ab / 3) / (1 - 4 * π * ns * ab / 3) + 1) ≠ 0)
    (hne1 : 1 - 4 * π * ns * ab / 3 ≠ 0) :
    ((1 + 8 * π * ns * ab / 3) / (1 - 4 * π * ns * ab / 3) - 1) / (2 * π * ns * ((1 + 8 * π * ns * ab / 3) / (1 - 4 * π * ns * ab / 3) + 1)) = ab / (1 + 2 * π * ns * ab / 3) := by
  grind

/-- The three midpoint Euler–Maclaurin terms of the layer sum, taken as 1/(3·dd·s³), −dd/(6s⁵) and 7·dd³/(48s⁷), add up after multiplication by 3·dd to [1 − dd²/(2s²) + 7·dd⁴/(16s⁴)]/s³. -/
theorem layer_sum_three_terms_in_factored_form (s dd : ℝ) (hs : 0 < s) (hdd : 0 < dd) :
    3 * dd * (1 / (3 * dd * s ^ 3) - dd / (6 * s ^ 5) + 7 * dd ^ 3 / (48 * s ^ 7)) = (1 - dd ^ 2 / (2 * s ^ 2) + 7 * dd ^ 4 / (16 * s ^ 4)) / s ^ 3 := by
  field_simp
  ring

/-- The factor 1/(1 − (Zr − dd/2)·x)³, which multiplies −C₃/s³ in the continuum energy, has derivative 3(Zr − dd/2) with respect to x = 1/s at x = 0. -/
theorem continuum_energy_first_order_coefficient (dd Zr : ℝ) (hdd : 0 < dd) (hZr : 0 < Zr) (hne : (1 - (Zr - dd / 2) * 0) ^ 3 ≠ 0) :
    deriv (fun x ↦ 1 / (1 - (Zr - dd / 2) * x) ^ 3) 0 = 3 * (Zr - dd / 2) := by
  have hder : HasDerivAt (fun x ↦ 1 / (1 - (Zr - dd / 2) * x) ^ 3) _ 0 :=
    (hasDerivAt_const _ 1).fun_div ((((hasDerivAt_id' _).const_mul (Zr - dd / 2)).const_sub 1).fun_pow 3) (by positivity)
  rw [hder.deriv]
  ring

/-- For the Drude dielectric function ee = 1 + wq²/u², the image factor (ee − 1)/(ee + 1) has the form of a single oscillator with squared frequency wq²/2. -/
theorem drude_image_factor_is_single_oscillator (u wq : ℝ) (hu : 0 < u) (hwq : 0 < wq) :
    (1 + wq ^ 2 / u ^ 2 - 1) / (1 + wq ^ 2 / u ^ 2 + 1) = wq ^ 2 / 2 / (wq ^ 2 / 2 + u ^ 2) := by
  field_simp
  ring

/-- For the Drude dielectric function ee = 1 + wq²/u², the Clausius–Mossotti factor (ee − 1)/(ee + 2) has the form of a single oscillator with squared frequency wq²/3. -/
theorem drude_clausius_mossotti_factor_is_single_oscillator (u wq : ℝ) (hu : 0 < u) (hwq : 0 < wq) :
    (1 + wq ^ 2 / u ^ 2 - 1) / (1 + wq ^ 2 / u ^ 2 + 2) = wq ^ 2 / 3 / (wq ^ 2 / 3 + u ^ 2) := by
  field_simp
  ring

end SurfaceScreenedCCoefficientAndThe
